import Mathlib

/-!
# London orbitals on a donor pair in a magnetic field: steps for the attraction integral

One electron is shared by two ionised donors at x = ±dd/2 in a model semiconductor with an isotropic parabolic band. The magnetic field is uniform, of strength BB, and effective atomic units are used. Each donor carries a London orbital: a spherical Gaussian exp(−pp·r²/2), with r the distance from that donor, times a field-dependent phase. Thus dd is the donor spacing, pp the orbital exponent, and xx the coordinate along the pair axis, measured from the midpoint. In the attraction integral, the Coulomb factor 1/s at distance s from the attracting charge is written as (2/√π)∫₀^∞ exp(−vv²s²) d(vv), and the auxiliary variable vv is replaced by t = vv/√(pp + vv²). The orbital overlap is exp(−u − κ), where u = pp·dd²/4 and, for a field perpendicular to the pair axis, κ = BB²·dd²/(16·pp).
-/

open Real

namespace LondonOrbitalsOnADonorPair

/-- For positive xx, pp and dd, the axial exponents (pp/2)(xx ∓ dd/2)² of the two orbitals add up to pp·xx², the exponent of a Gaussian at the midpoint, plus the constant pp·dd²/4. -/
theorem gaussian_product_exponent_along_pair_axis (xx pp dd : ℝ) (hxx : 0 < xx) (hpp : 0 < pp) (hdd : 0 < dd) :
    pp / 2 * ((xx - dd / 2) ^ 2 + (xx + dd / 2) ^ 2) = pp * xx ^ 2 + pp * dd ^ 2 / 4 := by
  ring

/-- For positive vv and pp, the derivative of t = vv/√(pp + vv²) with respect to vv, divided by pp, equals (pp + vv²)^(−3/2). -/
theorem coulomb_substitution_jacobian (vv pp : ℝ) (hvv : 0 < vv) (hpp : 0 < pp) :
    deriv (fun vv ↦ vv / √(pp + vv ^ 2)) vv / pp = 1 / (√(pp + vv ^ 2)) ^ 3 := by
  have hder : HasDerivAt (fun vv ↦ vv / √(pp + vv ^ 2)) _ vv :=
    (hasDerivAt_id' _).fun_div ((((hasDerivAt_id' _).fun_pow 2).const_add pp).sqrt (by positivity)) (by positivity)
  rw [hder.deriv]
  field_simp
  rw [Real.sq_sqrt (by positivity)]
  ring

/-- At fixed positive field BB and spacing dd, the derivative of κ = BB²·dd²/(16·pp) with respect to the orbital exponent pp equals −dd²/4 at pp = BB/2. -/
theorem kappa_derivative_in_exponent_at_half_field (dd BB : ℝ) (hdd : 0 < dd) (hBB : 0 < BB) :
    deriv (fun pp ↦ BB ^ 2 * dd ^ 2 / (16 * pp)) (BB / 2) = (-dd ^ 2) / 4 := by
  have hder : HasDerivAt (fun pp ↦ BB ^ 2 * dd ^ 2 / (16 * pp)) _ (BB / 2) :=
    (hasDerivAt_const _ (BB ^ 2 * dd ^ 2)).fun_div ((hasDerivAt_id' _).const_mul 16) (by positivity)
  rw [hder.deriv]
  field_simp
  ring

end LondonOrbitalsOnADonorPair
